import Mathlib

/-!
# Screening and carrier density in a highly injected silicon base

A silicon solar-cell base is in a steady state with equal densities N of free electrons and holes, in equilibrium with neutral excitons. Dopants are omitted, carriers are nondegenerate, and linear Debye–Hückel screening lowers each carrier's chemical potential by kT·u/2, where u = √(8πL³N). Exciton energies are taken as unaffected by screening.

L is the length e²/(4πεkT), with ε the permittivity of silicon, and v is the quasi-Fermi separation divided by kT. The unscreened intrinsic density is then N·exp(−v/2 − u/2). Kx is the unscreened Saha constant, defined by N²/(exciton density) = Kx·exp(u). The ionised fraction, free electrons over free electrons plus excitons, is 1/(1 + c/Kx) with c = N·exp(−u).
-/

open Real

namespace ScreeningAndCarrierDensityInA

/-- At fixed L and v, the derivative of the logarithm of the inferred unscreened intrinsic density with respect to log N is 1 − u/4, where u = √(8πL³N). -/
theorem intrinsic_density_sensitivity_to_carrier_density (N L v : ℝ) (hN : 0 < N) (hL : 0 < L) (hv : 0 < v) :
    N * deriv (fun N ↦ log N - v / 2 - √(8 * π * L ^ 3 * N) / 2) N = 1 - √(8 * π * L ^ 3 * N) / 4 := by
  have hder : HasDerivAt (fun N ↦ log N - v / 2 - √(8 * π * L ^ 3 * N) / 2) _ N :=
    (((hasDerivAt_id' _).log (by positivity)).sub_const (v / 2)).fun_sub ((((hasDerivAt_id' _).const_mul (8 * π * L ^ 3)).sqrt (by positivity)).div_const 2)
  rw [hder.deriv]
  grind

/-- The derivative of log N − u with respect to log N is 1 − u/2, where u = √(8πL³N) and L is fixed. At a fixed ionised fraction, log N − u is the logarithm of the inferred unscreened Saha constant up to an additive constant. -/
theorem saha_constant_sensitivity_to_carrier_density (N L : ℝ) (hN : 0 < N) (hL : 0 < L) :
    N * deriv (fun N ↦ log N - √(8 * π * L ^ 3 * N)) N = 1 - √(8 * π * L ^ 3 * N) / 2 := by
  have hder : HasDerivAt (fun N ↦ log N - √(8 * π * L ^ 3 * N)) _ N :=
    ((hasDerivAt_id' _).log (by positivity)).fun_sub (((hasDerivAt_id' _).const_mul (8 * π * L ^ 3)).sqrt (by positivity))
  rw [hder.deriv]
  grind

/-- At fixed c, the derivative of the ionised fraction with respect to log Kx equals the ionised fraction times one minus the ionised fraction. -/
theorem ionised_fraction_sensitivity_to_saha_constant (Kx c : ℝ) (hKx : 0 < Kx) (hc : 0 < c) :
    Kx * deriv (fun Kx ↦ 1 / (1 + c / Kx)) Kx = 1 / (1 + c / Kx) * (1 - 1 / (1 + c / Kx)) := by
  have hder : HasDerivAt (fun Kx ↦ 1 / (1 + c / Kx)) _ Kx :=
    (hasDerivAt_const _ 1).fun_div (((hasDerivAt_const _ c).fun_div (hasDerivAt_id' _) (by positivity)).const_add 1) (by positivity)
  rw [hder.deriv]
  field_simp
  ring

end ScreeningAndCarrierDensityInA
